import Mathlib

/-!
# Port polynomials of a three-section lattice interleaver

An optical interleaver sends alternate frequency channels to two output ports. It is a lattice of lossless couplers, numbered 0 to 3, with three delay sections between them, and light enters port 1. The field amplitudes at the ports are polynomials in the delay factor x of one section. In the filter x = e^(−iω), where ω is 2π times the detuning from the port 1 channel divided by twice the channel spacing, and the complex conjugate of x is 1/x. In the theorems x is a positive real number.

A3 is the target polynomial of port 1, and G3 is the real-coefficient polynomial in the target −i·G3 of port 2. A1 and A2 are the port 1 polynomials after couplers 1 and 2, found by removing layers from the target.
-/

open Real

namespace PortPolynomialsOfAThreeSection

/-- The target polynomial of port 1 is (1 + x)² times a linear factor in x, divided by 8. -/
theorem port_one_target_factorization (x A3 : ℝ) (hx : 0 < x)
    (eA3 : A3 = (1 - √3 + (3 - √3) * x + (3 + √3) * x ^ 2 + (1 + √3) * x ^ 3) / 8) :
    A3 = (1 + x) ^ 2 * (1 - √3 + (1 + √3) * x) / 8 := by
  subst eA3
  ring

/-- The target polynomials satisfy the losslessness identity A₃(x)·A₃(1/x) + G₃(x)·G₃(1/x) = 1 for positive real x. -/
theorem target_pair_lossless_identity (x A3 G3 : ℝ) (hx : 0 < x)
    (eA3 : A3 = (1 - √3 + (3 - √3) * x + (3 + √3) * x ^ 2 + (1 + √3) * x ^ 3) / 8)
    (eG3 : G3 = (1 + √3 - (3 + √3) * x + (3 - √3) * x ^ 2 - (1 - √3) * x ^ 3) / 8) :
    A3 * ((1 - √3 + (3 - √3) * (1 / x) + (3 + √3) * (1 / x) ^ 2 + (1 + √3) * (1 / x) ^ 3) / 8) + G3 * ((1 + √3 - (3 + √3) * (1 / x) + (3 - √3) * (1 / x) ^ 2 - (1 - √3) * (1 / x) ^ 3) / 8) = 1 := by
  subst eG3 eA3
  grind

/-- The port 1 polynomial after coupler 2 is the one after coupler 1 multiplied by the delay factor of one section. -/
theorem port_one_after_coupler_two_eq_delay_mul_after_coupler_one (x A1 A2 : ℝ) (hx : 0 < x) (eA1 : A1 = (√3 + x) / (2 * √2))
    (eA2 : A2 = (√3 * x + x ^ 2) / (2 * √2)) :
    A2 = x * A1 := by
  subst eA2 eA1
  ring

end PortPolynomialsOfAThreeSection
